import Mathlib

/-!
# Van der Pol model of a Gunn diode in a cavity: polar form, energy balance and load power

A Gunn diode is in parallel with an inductance Ls and a load conductance Gs; Cs is the total capacitance. The voltage deviation xx from the bias is assumed to drive the instantaneous diode current deviation −gs·xx + ks·xx³, and Js is the inductor current. With laboratory time t, Kirchhoff's laws read Cs·dxx/dt = −((Gs−gs)·xx + ks·xx³ + Js) and Ls·dJs/dt = xx.

For gs > Gs, rescaling voltage and time gives the van der Pol equation x″ + x = ep·(1−x²)·x′, where ep = (gs−Gs)·√(Ls/Cs) and primes denote derivatives with respect to scaled time. In polar coordinates x = r·cos(psi), x′ = −r·sin(psi), it becomes r′ = ep·pp, psi′ = 1 + ep·qq, with pp and qq given in the first theorem. To leading order in ep, the steady oscillation delivers the mean power 2·Gs·(gs−Gs)/(3·ks) to the load; this formula is taken as given.
-/

open Real

namespace VanDerPolModelOfA

/-- For positive r, psi and ep, with pp = r·sin²(psi)·(1 − r²·cos²(psi)) and qq = sin(psi)·cos(psi)·(1 − r²·cos²(psi)), inserting the rates r′ = ep·pp and psi′ = 1 + ep·qq into r′·cos(psi) − r·psi′·sin(psi), the chain-rule expression for x′, gives −r·sin(psi). -/
theorem polar_rates_consistent_with_velocity (r psi ep pp qq : ℝ) (hr : 0 < r) (hpsi : 0 < psi) (hep : 0 < ep)
    (epp : pp = r * (sin psi) ^ 2 * (1 - r ^ 2 * (cos psi) ^ 2))
    (eqq : qq = sin psi * cos psi * (1 - r ^ 2 * (cos psi) ^ 2)) :
    ep * pp * cos psi - r * (1 + ep * qq) * sin psi = (-r) * sin psi := by
  subst eqq epp
  ring

/-- For positive circuit parameters, voltage and inductor current, inserting Kirchhoff's laws into Cs·xx·dxx/dt + Ls·Js·dJs/dt, the rate of change of the stored energy, gives (gs − Gs)·xx² − ks·xx⁴. -/
theorem stored_energy_rate_from_kirchhoff_laws (Cs ks xx Gs gs Js Ls : ℝ) (hCs : 0 < Cs) (hks : 0 < ks) (hxx : 0 < xx) (hGs : 0 < Gs)
    (hgs : 0 < gs) (hJs : 0 < Js) (hLs : 0 < Ls) :
    Cs * xx * ((-((Gs - gs) * xx + ks * xx ^ 3 + Js)) / Cs) + Ls * Js * (xx / Ls) = (gs - Gs) * xx ^ 2 - ks * xx ^ 4 := by
  field_simp
  ring

/-- The derivative of the leading-order load power 2·Gs·(gs − Gs)/(3·ks) with respect to the load conductance Gs vanishes at Gs = gs/2. -/
theorem load_power_stationary_at_half_gs (ks gs : ℝ) (hks : 0 < ks) (hgs : 0 < gs) :
    deriv (fun Gs ↦ 2 * Gs * (gs - Gs) / (3 * ks)) (gs / 2) = 0 := by
  have hder : HasDerivAt (fun Gs ↦ 2 * Gs * (gs - Gs) / (3 * ks)) _ (gs / 2) :=
    (((hasDerivAt_id' _).const_mul 2).fun_mul ((hasDerivAt_id' _).const_sub gs)).div_const (3 * ks)
  rw [hder.deriv]
  ring

/-- At the load conductance Gs = gs/2, the leading-order load power equals gs²/(6·ks). -/
theorem load_power_value_at_half_gs (ks gs : ℝ) (hks : 0 < ks) (hgs : 0 < gs) :
    2 * (gs / 2) * (gs - gs / 2) / (3 * ks) = gs ^ 2 / (6 * ks) := by
  ring

end VanDerPolModelOfA
